import Mathlib

/-!
# Thermoelastic strain pulse launched by instant heating of an absorbing film

Light instantly heats an isotropic, linearly elastic, undamped half-space by T₀exp(−z/h), with depth z and absorption length h. The temperature then stays fixed, there is no lateral strain, and displacement and velocity start at zero.

In the theorems, x = z/h and tau = vt/h, with time t and longitudinal sound speed v. The inward displacement u is reduced to U = u/(Ah), where A = bT₀(1+ν)/(1−ν), b is the linear expansion coefficient and ν is Poisson's ratio. The reduced strain ∂U/∂x is the strain divided by A. The free surface requires ∂U/∂x = 1 at x = 0.

Two displacement modes are taken as given: U = (cosh(tau)−1)·exp(−x) ahead of the sound front (x > tau), and U = −exp(−x)+exp(−tau)·cosh(x) behind it (x < tau). The symbols ea and eb are the reduced strains ahead and behind, respectively.
-/

open Real

namespace ThermoelasticStrainPulseLaunchedByInstant

/-- At tau = 0, the displacement of the mode ahead of the front is zero at every depth x > 0. -/
theorem initial_displacement_vanishes (x : ℝ) (hx : 0 < x) :
    (cosh 0 - 1) * exp (-x) = 0 := by
  norm_num

/-- At tau = 0, the reduced velocity ∂U/∂tau of the mode ahead of the front is zero at every depth x > 0. -/
theorem initial_velocity_vanishes (x : ℝ) (hx : 0 < x) :
    deriv (fun tau ↦ (cosh tau - 1) * exp (-x)) 0 = 0 := by
  have hder : HasDerivAt (fun tau ↦ (cosh tau - 1) * exp (-x)) _ 0 :=
    ((hasDerivAt_id' _).cosh.sub_const 1).mul_const (exp (-x))
  rw [hder.deriv]
  norm_num

/-- The mode ahead of the front has the reduced strain ∂U/∂x = exp(−x)(1 − cosh(tau)). -/
theorem strain_ahead_of_front (x tau ea : ℝ) (hx : 0 < x) (htau : 0 < tau) (eea : ea = exp (-x) * (1 - cosh tau)) :
    deriv (fun x ↦ (cosh tau - 1) * exp (-x)) x = ea := by
  subst eea
  have hder : HasDerivAt (fun x ↦ (cosh tau - 1) * exp (-x)) _ x :=
    (hasDerivAt_id' _).fun_neg.exp.const_mul (cosh tau - 1)
  rw [hder.deriv]
  ring

/-- For every tau > 0, the mode behind the front meets the free-surface condition ∂U/∂x = 1 at x = 0. -/
theorem free_surface_condition_holds (tau : ℝ) (htau : 0 < tau) :
    deriv (fun x ↦ (-exp (-x)) + exp (-tau) * cosh x) 0 = 1 := by
  have hder : HasDerivAt (fun x ↦ (-exp (-x)) + exp (-tau) * cosh x) _ 0 :=
    (hasDerivAt_id' _).fun_neg.exp.fun_neg.fun_add ((hasDerivAt_id' _).cosh.const_mul (exp (-tau)))
  rw [hder.deriv]
  norm_num

/-- For every tau > 0, the modes ahead of and behind the front give the same displacement at the front x = tau. -/
theorem displacement_continuous_at_front (tau : ℝ) (htau : 0 < tau) :
    (cosh tau - 1) * exp (-tau) = (-exp (-tau)) + exp (-tau) * cosh tau := by
  ring

/-- The mode behind the front has the reduced strain ∂U/∂x = exp(−x) + exp(−tau) sinh(x). -/
theorem strain_behind_front (x tau eb : ℝ) (hx : 0 < x) (htau : 0 < tau) (eeb : eb = exp (-x) + exp (-tau) * sinh x) :
    deriv (fun x ↦ (-exp (-x)) + exp (-tau) * cosh x) x = eb := by
  subst eeb
  have hder : HasDerivAt (fun x ↦ (-exp (-x)) + exp (-tau) * cosh x) _ x :=
    (hasDerivAt_id' _).fun_neg.exp.fun_neg.fun_add ((hasDerivAt_id' _).cosh.const_mul (exp (-tau)))
  rw [hder.deriv]
  ring

/-- For tau > 0, the mode behind the front gives the reduced displacement U = −(1 − exp(−tau)) at the surface x = 0. -/
theorem surface_displacement (tau : ℝ) (htau : 0 < tau) :
    (-exp (-0)) + exp (-tau) * cosh 0 = -(1 - exp (-tau)) := by
  simp
  ring

end ThermoelasticStrainPulseLaunchedByInstant
